import Mathlib

/-!
# Dopant diffusion with surface loss: the Laplace-transformed profile

Silicon fills the half-space of depth x ≥ 0. A dopant starts as a sheet at depth a > 0, diffuses with constant diffusivity D, and leaves through the fixed surface with flux h times the surface concentration, h being constant. With k = h/D, the surface condition is ∂C/∂x = k·C at x = 0, where C is the concentration, which vanishes at large depth. Let s > 0 be the Laplace variable conjugate to time and q = √(s/D). The transformed concentration per unit initial dose is

[exp(−q|x − a|) + r·exp(−q(x + a))]/(2Dq), with r = (q − k)/(q + k).

The distance |x − a| equals a − x on the shallow branch (x ≤ a) and x − a on the deep branch (x ≥ a). Cr denotes the deep-branch expression. The theorems take a, D, k and q positive.
-/

open Real

namespace DopantDiffusionWithSurfaceLossThe

/-- With r = (q − k)/(q + k), the shallow branch of the transformed concentration satisfies the surface condition: its derivative with respect to x at x = 0 equals k times its value there. -/
theorem shallow_branch_satisfies_surface_loss_condition (a D k q : ℝ) (ha : 0 < a) (hD : 0 < D) (hk : 0 < k) (hq : 0 < q) :
    deriv (fun x ↦ (exp ((-q) * (a - x)) + (q - k) / (q + k) * exp ((-q) * (x + a))) / (2 * D * q)) 0 = k * ((exp ((-q) * (a - 0)) + (q - k) / (q + k) * exp ((-q) * (0 + a))) / (2 * D * q)) := by
  have hder : HasDerivAt (fun x ↦ (exp ((-q) * (a - x)) + (q - k) / (q + k) * exp ((-q) * (x + a))) / (2 * D * q)) _ 0 :=
    ((((hasDerivAt_id' _).const_sub a).const_mul (-q)).exp.fun_add ((((hasDerivAt_id' _).add_const a).const_mul (-q)).exp.const_mul ((q - k) / (q + k)))).div_const (2 * D * q)
  rw [hder.deriv]
  field_simp
  ring

/-- The deep-branch expression Cr equals the source term exp(−q(x − a))/(2Dq) plus the mirror-image term exp(−q(x + a))/(2Dq), minus the depletion term k·exp(−q(x + a))/(Dq(q + k)). -/
theorem deep_branch_splits_into_source_image_and_depletion (x a D k q Cr : ℝ) (hx : 0 < x) (ha : 0 < a) (hD : 0 < D) (hk : 0 < k) (hq : 0 < q)
    (eCr : Cr = (exp ((-q) * (x - a)) + (q - k) / (q + k) * exp ((-q) * (x + a))) / (2 * D * q)) :
    Cr = exp ((-q) * (x - a)) / (2 * D * q) + exp ((-q) * (x + a)) / (2 * D * q) - k * exp ((-q) * (x + a)) / (D * q * (q + k)) := by
  subst eCr
  field_simp
  ring

end DopantDiffusionWithSurfaceLossThe
